import Mathlib

/-!
# Electromigration in a near-bamboo line: cluster stress, cluster lengths and supercritical clusters

In a current-carrying near-bamboo line, polygranular clusters alternate with bamboo segments that block electromigration. Cluster lengths are independent and exponentially distributed. A cluster is supercritical, eventually nucleating a void, if it exceeds the critical length: the Blech product divided by the current density. All variables are positive.

In the stress theorem, x is the distance from the cluster's upstream end along the electron flow, a the cluster's length, w the initial hydrostatic stress (tension positive), and y the electron-wind force per atom divided by the atomic volume.

Elsewhere a is the mean cluster length. In the length-distribution theorem, x is a length that a cluster may exceed. In both sensitivity theorems, x is the current density, y the Blech product, w the bamboo segment length and t the line length; the line holds t/(a + w) clusters.
-/

open Real

namespace ElectromigrationInANearBambooLine

/-- The stationary stress profile w + y·(a/2 − x) in a cluster of length a has slope −y with respect to the position x. -/
theorem stationary_stress_slope (x a y w : ℝ) (hx : 0 < x) (ha : 0 < a) (hy : 0 < y) (hw : 0 < w) :
    deriv (fun x ↦ w + y * (a / 2 - x)) x = -y := by
  have hder : HasDerivAt (fun x ↦ w + y * (a / 2 - x)) _ x :=
    (((hasDerivAt_id' _).const_sub (a / 2)).const_mul y).const_add w
  rw [hder.deriv]
  ring

/-- The probability exp(−x/a) that a cluster is longer than x has a derivative with respect to x equal to minus this probability divided by the mean cluster length a. -/
theorem cluster_length_tail_probability_derivative (x a : ℝ) (hx : 0 < x) (ha : 0 < a) :
    deriv (fun x ↦ exp ((-x) / a)) x = (-exp ((-x) / a)) / a := by
  have hder : HasDerivAt (fun x ↦ exp ((-x) / a)) _ x :=
    ((hasDerivAt_id' _).fun_neg.div_const a).exp
  rw [hder.deriv]
  ring

/-- For the expected number of supercritical clusters, m = t/(a + w)·exp(−y/(x·a)), the logarithmic sensitivity x·∂(ln m)/∂x to the current density equals y/(x·a). This is the critical length y/x divided by the mean cluster length a. -/
theorem supercritical_count_sensitivity_to_current_density (x a y w t : ℝ) (hx : 0 < x) (ha : 0 < a) (hy : 0 < y) (hw : 0 < w) (ht : 0 < t) :
    x * deriv (fun x ↦ log (t / (a + w) * exp ((-y) / (x * a)))) x = y / (x * a) := by
  have hder : HasDerivAt (fun x ↦ log (t / (a + w) * exp ((-y) / (x * a)))) _ x :=
    (((hasDerivAt_const _ (-y)).fun_div ((hasDerivAt_id' _).mul_const a) (by positivity)).exp.const_mul (t / (a + w))).log (by positivity)
  rw [hder.deriv]
  field_simp
  ring

/-- For the expected number of supercritical clusters, m = t/(a + w)·exp(−y/(x·a)), the logarithmic sensitivity a·∂(ln m)/∂a to the mean cluster length equals y/(x·a) − a/(a + w). The line length, bamboo segment length, current density and Blech product are held fixed. -/
theorem supercritical_count_sensitivity_to_mean_cluster_length (x a y w t : ℝ) (hx : 0 < x) (ha : 0 < a) (hy : 0 < y) (hw : 0 < w) (ht : 0 < t) :
    a * deriv (fun a ↦ log (t / (a + w) * exp ((-y) / (x * a)))) a = y / (x * a) - a / (a + w) := by
  have hder : HasDerivAt (fun a ↦ log (t / (a + w) * exp ((-y) / (x * a)))) _ a :=
    (((hasDerivAt_const _ t).fun_div ((hasDerivAt_id' _).add_const w) (by positivity)).fun_mul ((hasDerivAt_const _ (-y)).fun_div ((hasDerivAt_id' _).const_mul x) (by positivity)).exp).log (by positivity)
  rw [hder.deriv]
  field_simp
  ring

end ElectromigrationInANearBambooLine
